import Mathlib

/-!
# Work function of a metallic oxide MOₓ from electronegativity equalisation

In a neutral metallic oxide MOₓ with x oxygen atoms per metal atom, atom i with charge qᵢ is assumed to have electronegativity χᵢ·exp(kᵢqᵢ), with χᵢ, kᵢ > 0. All electronegativities equalise at a value W, which estimates the work function when the surface dipole is set to zero.

The symbols are r = χ_O/χ_M, L = ln r, eta = k_O/k_M − 1, u = x/(k_O/k_M), v = 1/u and f = u/(1+u).

Equalisation and neutrality give W = χ_M·exp(uL/(1+u)). The linearised law χᵢ(1 + kᵢqᵢ) gives instead W_lin = χ_M(1+u)r/(r+u). These two expressions are taken as given; the theorems compute first derivatives of dimensionless ratios formed from them.
-/

open Real

namespace WorkFunctionOfAMetallicOxide

/-- At fixed L, the derivative of W/χ_M = exp(uL/(1+u)) with respect to u at u = 0 is L. -/
theorem work_function_slope_at_small_u (L : ℝ) :
    deriv (fun u ↦ exp (u * L / (1 + u))) 0 = L := by
  have hder : HasDerivAt (fun u ↦ exp (u * L / (1 + u))) _ 0 :=
    (((hasDerivAt_id' _).mul_const L).fun_div ((hasDerivAt_id' _).const_add 1) (by positivity)).exp
  rw [hder.deriv]
  norm_num

/-- At fixed L, the derivative of W/χ_O = exp(L/(1+v))/exp(L) with respect to v = 1/u at v = 0 is −L. -/
theorem work_function_slope_in_inverse_u_at_large_u (L : ℝ) :
    deriv (fun v ↦ exp (L / (1 + v)) / exp L) 0 = -L := by
  have hder : HasDerivAt (fun v ↦ exp (L / (1 + v)) / exp L) _ 0 :=
    ((hasDerivAt_const _ L).fun_div ((hasDerivAt_id' _).const_add 1) (by positivity)).exp.div_const (exp L)
  rw [hder.deriv]
  field_simp
  ring

/-- At fixed x > 0 and L, the derivative of W/χ_M = exp(xL/(x+1+eta)) with respect to eta at eta = 0, where k_O = k_M, is −xL/(1+x)² times the value of W/χ_M there. -/
theorem work_function_sensitivity_to_unequal_k (x L : ℝ) (hx : 0 < x) (hne : x + 1 + 0 ≠ 0) :
    deriv (fun eta ↦ exp (x * L / (x + 1 + eta))) 0 = (-x) * L / (1 + x) ^ 2 * exp (x * L / (1 + x)) := by
  have hder : HasDerivAt (fun eta ↦ exp (x * L / (x + 1 + eta))) _ 0 :=
    ((hasDerivAt_const _ (x * L)).fun_div ((hasDerivAt_id' _).const_add (x + 1)) (by positivity)).exp
  rw [hder.deriv]
  ring

/-- At fixed f > 0, the ratio W/W_lin = exp(fL)·(1 − f + f·exp(−L)) has zero derivative with respect to L at L = 0, where χ_O = χ_M. -/
theorem exponential_to_linearised_ratio_stationary_at_equal_electronegativities (f : ℝ) (hf : 0 < f) :
    deriv (fun L ↦ exp (f * L) * (1 - f + f * exp (-L))) 0 = 0 := by
  have hder : HasDerivAt (fun L ↦ exp (f * L) * (1 - f + f * exp (-L))) _ 0 :=
    ((hasDerivAt_id' _).const_mul f).exp.fun_mul (((hasDerivAt_id' _).fun_neg.exp.const_mul f).const_add (1 - f))
  rw [hder.deriv]
  norm_num

/-- At fixed u > 0, the quantity u/(r+u), which is W_lin divided by (1+u)χ_O/u, has derivative −1/u with respect to r at r = 0. -/
theorem linearised_work_function_slope_at_small_r (u : ℝ) (hu : 0 < u) (hne : 0 + u ≠ 0) :
    deriv (fun r ↦ u / (r + u)) 0 = (-1) / u := by
  have hder : HasDerivAt (fun r ↦ u / (r + u)) _ 0 :=
    (hasDerivAt_const _ u).fun_div ((hasDerivAt_id' _).add_const u) (by positivity)
  rw [hder.deriv]
  field_simp
  ring

end WorkFunctionOfAMetallicOxide
